import Mathlib

/-!
# Onset of thermal runaway at fixed voltage with a constant activation energy

A resistive layer, such as boron-doped diamond, has one uniform temperature Ts. It is held at a fixed voltage V and cooled through a constant thermal resistance R to a sink at temperature Tb. Its conductance is taken to be G = G₀·exp(−th/Ts), with G₀ constant. Here th = Eₐ/k_B is the constant activation energy of the conductance divided by Boltzmann's constant. Ts, Tb and th are positive and measured in kelvin.

In a steady state, Joule heating V²G equals the cooling (Ts − Tb)/R, so R·G₀·V² = (Ts − Tb)·exp(th/Ts). The loop gain is λ = (Ts − Tb)·d(ln G)/dTs = th·(Ts − Tb)/Ts². The onset of runaway is the maximum of the steady-state voltage, where λ rises through 1.
-/

open Real

namespace OnsetOfThermalRunawayAtFixed

/-- The derivative of the scaled squared steady-state voltage (Ts − Tb)·exp(th/Ts) with respect to the layer temperature Ts is exp(th/Ts)·(1 − λ), where λ = th·(Ts − Tb)/Ts² is the loop gain. -/
theorem deriv_scaled_voltage_sq_eq_exp_mul_one_sub_loop_gain (Ts Tb th : ℝ) (hTs : 0 < Ts) (hTb : 0 < Tb) (hth : 0 < th) :
    deriv (fun Ts ↦ (Ts - Tb) * exp (th / Ts)) Ts = exp (th / Ts) * (1 - th * (Ts - Tb) / Ts ^ 2) := by
  have hder : HasDerivAt (fun Ts ↦ (Ts - Tb) * exp (th / Ts)) _ Ts :=
    ((hasDerivAt_id' _).sub_const Tb).fun_mul ((hasDerivAt_const _ th).fun_div (hasDerivAt_id' _) (by positivity)).exp
  rw [hder.deriv]
  ring

/-- The quadratic Ts² − th·(Ts − Tb), which is Ts²·(1 − λ), equals the square (Ts − th/2)² plus the term th·(Tb − th/4). -/
theorem onset_quadratic_eq_completed_square (Ts Tb th : ℝ) (hTs : 0 < Ts) (hTb : 0 < Tb) (hth : 0 < th) :
    Ts ^ 2 - th * (Ts - Tb) = (Ts - th / 2) ^ 2 + th * (Tb - th / 4) := by
  ring

end OnsetOfThermalRunawayAtFixed
